import Mathlib

/-!
# Algebra of the Gaussian product theorem and the s–s overlap

Two s-type Gaussian primitives exp(−a|r − A|²) and exp(−b|r − B|²) have real, positive exponents a and b and fixed centres A and B, which may coincide. The Cartesian coordinates of the point r are x, y, z, those of A are Ax, Ay, Az, and those of B are Bx, By, Bz. The total exponent is p = a + b, the reduced exponent is μ = ab/(a + b), and the product centre is P = (aA + bB)/(a + b). The product of the primitives is exp(−Q), with Q = a|r − A|² + b|r − B|². The overlap of the normalised primitives, the integral of their product over all space, is [4ab/(a + b)²]^(3/4) exp(−μ|A − B|²). The theorems are algebra and calculus steps concerning Q, P and the quantities in this overlap.
-/

open Real

namespace AlgebraOfTheGaussianProductTheorem

/-- For the x components of the centres, (a + b)(a·Ax² + b·Bx²) − (a·Ax + b·Bx)² equals ab(Ax − Bx)². The left side is p times the x part of the remainder left on completing the square in Q. -/
theorem total_exponent_times_remainder_x_component (a b Ax Bx : ℝ) (ha : 0 < a) (hb : 0 < b) :
    (a + b) * (a * Ax ^ 2 + b * Bx ^ 2) - (a * Ax + b * Bx) ^ 2 = a * b * (Ax - Bx) ^ 2 := by
  ring

/-- At every point r of three-dimensional space, a|r − A|² + b|r − B|² equals μ|A − B|² + p|r − P|². -/
theorem gaussian_product_exponent_completed_square (a b x y z Ax Ay Az Bx By Bz : ℝ) (ha : 0 < a) (hb : 0 < b) :
    a * ((x - Ax) ^ 2 + (y - Ay) ^ 2 + (z - Az) ^ 2) + b * ((x - Bx) ^ 2 + (y - By) ^ 2 + (z - Bz) ^ 2) = a * b / (a + b) * ((Ax - Bx) ^ 2 + (Ay - By) ^ 2 + (Az - Bz) ^ 2) + (a + b) * ((x - (a * Ax + b * Bx) / (a + b)) ^ 2 + (y - (a * Ay + b * By) / (a + b)) ^ 2 + (z - (a * Az + b * Bz) / (a + b)) ^ 2) := by
  field_simp
  ring

/-- The ratio 4ab/(a + b)², whose 3/4 power is the prefactor of the normalised overlap, equals one minus the square of the exponent mismatch (a − b)/(a + b). -/
theorem overlap_prefactor_base_eq_one_sub_squared_exponent_mismatch (a b : ℝ) (ha : 0 < a) (hb : 0 < b) :
    4 * a * b / (a + b) ^ 2 = 1 - ((a - b) / (a + b)) ^ 2 := by
  field_simp
  ring

/-- At fixed a, the derivative of the reduced exponent μ = ab/(a + b) with respect to b is a²/(a + b)². -/
theorem derivative_of_reduced_exponent_in_b (a b : ℝ) (ha : 0 < a) (hb : 0 < b) :
    deriv (fun b ↦ a * b / (a + b)) b = a ^ 2 / (a + b) ^ 2 := by
  have hder : HasDerivAt (fun b ↦ a * b / (a + b)) _ b :=
    ((hasDerivAt_id' _).const_mul a).fun_div ((hasDerivAt_id' _).const_add a) (by positivity)
  rw [hder.deriv]
  ring

end AlgebraOfTheGaussianProductTheorem
